import Mathlib

/-!
# Actinometry and electron temperature from emission line ratios

Electrons in a uniform, steady plasma excite atoms X and reference atoms R from their ground states; electron impact on molecules X₂ also produces excited X. One line of each atom is recorded, with signal ratio sigratio (X over R). The densities of X, X₂ and R are nX, nM and nR. The rate coefficients are kX and kR for direct excitation and kD for the formation of excited X from X₂. CX and CR are the signals per photon emission rate per volume, aX and aR the mean photon numbers on the recorded line per excitation.

For two levels excited directly by Maxwellian electrons, the ratio of rate coefficients is taken as rr·exp(−Dl/T). T is the Boltzmann constant times the electron temperature, Dl the first excitation energy minus the second, and rr a constant set by the cross-sections. KK is a given value of this ratio.
-/

open Real

namespace ActinometryAndElectronTemperatureFromEmission

/-- If the signal ratio includes dissociative excitation, the actinometric formula for direct excitation alone returns the density of X plus kD/kX times the density of X₂. -/
theorem apparent_density_with_dissociative_excitation (nX nM nR kX kD kR CX CR aX aR sigratio : ℝ) (hnX : 0 < nX) (hnM : 0 < nM) (hnR : 0 < nR)
    (hkX : 0 < kX) (hkD : 0 < kD) (hkR : 0 < kR) (hCX : 0 < CX) (hCR : 0 < CR) (haX : 0 < aX)
    (haR : 0 < aR)
    (esigratio : sigratio = CX * aX * (kX * nX + kD * nM) / (CR * aR * kR * nR)) :
    nR * sigratio * CR * aR * kR / (CX * aX * kX) = nX + kD / kX * nM := by
  subst esigratio
  field_simp

/-- The derivative of the logarithm of the rate coefficient ratio rr·exp(−Dl/T) with respect to ln T is Dl/T. -/
theorem log_sensitivity_of_excitation_ratio_to_temperature (T Dl rr : ℝ) (hT : 0 < T) (hDl : 0 < Dl) (hrr : 0 < rr) :
    T * deriv (fun T ↦ log (rr * exp ((-Dl) / T))) T = Dl / T := by
  have hder : HasDerivAt (fun T ↦ log (rr * exp ((-Dl) / T))) _ T :=
    (((hasDerivAt_const _ (-Dl)).fun_div (hasDerivAt_id' _) (by positivity)).exp.const_mul rr).log (by positivity)
  rw [hder.deriv]
  field_simp
  ring

/-- For the temperature T = Dl/ln(rr/KK), the derivative of ln T with respect to ln KK at fixed Dl and rr is 1/ln(rr/KK). -/
theorem log_sensitivity_of_temperature_to_excitation_ratio (Dl rr KK : ℝ) (hDl : 0 < Dl) (hrr : 0 < rr) (hKK : 0 < KK)
    (hne : Dl / log (rr / KK) ≠ 0) (hne1 : log (rr / KK) ≠ 0) :
    deriv (fun KK ↦ Dl / log (rr / KK)) KK * KK / (Dl / log (rr / KK)) = 1 / log (rr / KK) := by
  have hder : HasDerivAt (fun KK ↦ Dl / log (rr / KK)) _ KK :=
    (hasDerivAt_const _ Dl).fun_div (((hasDerivAt_const _ rr).fun_div (hasDerivAt_id' _) (by positivity)).log (by positivity)) hne1
  rw [hder.deriv]
  field_simp
  ring

end ActinometryAndElectronTemperatureFromEmission
